import Mathlib

/-!
# Slope of the free energy along a path between two potentials, in two models

A reference potential is joined to a high-level one by U_ref + λΔU, where ΔU is their difference and lam is λ.

The first model has three states with reference probabilities 1/2, 1/3, 1/6 and residuals ΔU = −1, 1/2, 2. Here b is 1/kT, Zl is the partition function at λ divided by the reference one, and m1 is the canonical mean of ΔU at λ. The free energy relative to the reference is −ln(Zl)/b.

The second model, in units with kT = 1, has Helmholtz energy A(V, λ) = −ln V + λa/V, where a sets the strength of the residual. At pressure p the volume is taken as V(λ) = (1 + √(1 + 4pλa))/(2p), the root of ∂A/∂V = −p. Vz = 1/p is the reference volume, and the Gibbs energy is G(λ) = A(V(λ), λ) + pV(λ).
-/

open Real

namespace SlopeOfTheFreeEnergyAlong

/-- In the three-state model, for positive λ and positive temperature, the derivative of the free energy with respect to λ equals the canonical mean of the residual at that λ. -/
theorem three_state_free_energy_slope_eq_mean_residual (lam b Zl m1 : ℝ) (hlam : 0 < lam) (hb : 0 < b)
    (eZl : Zl = exp (lam * b) / 2 + exp ((-lam) * b / 2) / 3 + exp ((-2) * lam * b) / 6)
    (em1 : m1 = ((-exp (lam * b)) / 2 + exp ((-lam) * b / 2) / 6 + 2 * exp ((-2) * lam * b) / 6) / Zl) :
    deriv (fun lam ↦ (-log (exp (lam * b) / 2 + exp ((-lam) * b / 2) / 3 + exp ((-2) * lam * b) / 6)) / b) lam = m1 := by
  subst em1 eZl
  have hder : HasDerivAt (fun lam ↦ (-log (exp (lam * b) / 2 + exp ((-lam) * b / 2) / 3 + exp ((-2) * lam * b) / 6)) / b) _ lam :=
    ((((((hasDerivAt_id' _).mul_const b).exp.div_const 2).fun_add ((((hasDerivAt_id' _).fun_neg.mul_const b).div_const 2).exp.div_const 3)).fun_add ((((hasDerivAt_id' _).const_mul (-2)).mul_const b).exp.div_const 6)).log (by positivity)).fun_neg.div_const b
  rw [hder.deriv]
  field_simp
  ring

/-- For the model A = −ln V + λa/V with positive a and p, the derivative of the Gibbs energy with respect to λ at λ = 0, with the volume following the path, is a/Vz. This is the value of ∂A/∂λ with the volume held at Vz. -/
theorem model_gibbs_slope_at_reference_eq_fixed_volume_slope (a p Vz : ℝ) (ha : 0 < a) (hp : 0 < p) (hne : (1 + √(1 + 4 * p * 0 * a)) / (2 * p) ≠ 0)
    (eVz : Vz = 1 / p) :
    deriv (fun lam ↦ (-log ((1 + √(1 + 4 * p * lam * a)) / (2 * p))) + lam * a / ((1 + √(1 + 4 * p * lam * a)) / (2 * p)) + p * ((1 + √(1 + 4 * p * lam * a)) / (2 * p))) 0 = a / Vz := by
  subst eVz
  have hder : HasDerivAt (fun lam ↦ (-log ((1 + √(1 + 4 * p * lam * a)) / (2 * p))) + lam * a / ((1 + √(1 + 4 * p * lam * a)) / (2 * p)) + p * ((1 + √(1 + 4 * p * lam * a)) / (2 * p))) _ 0 :=
    (((((((((hasDerivAt_id' _).const_mul (4 * p)).mul_const a).const_add 1).sqrt (by positivity)).const_add 1).div_const (2 * p)).log (by positivity)).fun_neg.fun_add (((hasDerivAt_id' _).mul_const a).fun_div (((((((hasDerivAt_id' _).const_mul (4 * p)).mul_const a).const_add 1).sqrt (by positivity)).const_add 1).div_const (2 * p)) (by positivity))).fun_add ((((((((hasDerivAt_id' _).const_mul (4 * p)).mul_const a).const_add 1).sqrt (by positivity)).const_add 1).div_const (2 * p)).const_mul p)
  rw [hder.deriv]
  grind

end SlopeOfTheFreeEnergyAlong
